import Mathlib

/-!
# Level-crossing probabilities in the Demkov–Osherov model and in ion-pair collisions

In the Demkov–Osherov model, level 0, with energy βt, crosses constant, mutually uncoupled levels, numbered in crossing order and coupled to it by Vₖ. For three such levels, q1, q2, q3 are the Landau–Zener probabilities exp(−2πVₖ²/(ħ|β|)) of staying on a diabatic level. The unnormalised final populations, obtained from contour integrals, are taken as given.

In a cation–anion collision with centre-of-mass energy Es and impact parameter bs, the nuclei move classically on the ion-pair curve −gs/Rs, where Rs is the internuclear distance and gs = e²/(4πε₀). A flat neutral level lies Ds below the separated ions. Crossings are passed inward and outward, with phases between passages averaged. Here q1 belongs to the outermost crossing, and rr is the probability that an ion pair continuing inward from it returns to it as an ion pair.
-/

open Real

namespace LevelCrossingProbabilitiesInTheDemkov

/-- For a start in level 2 of three constant levels, the unnormalised final populations of levels 2, 3 and 0 add up to (1 − q2)·q1/q2. -/
theorem sum_of_unnormalised_populations_from_level_two (q1 q2 q3 : ℝ) (hq1 : 0 < q1) (hq2 : 0 < q2) (hq3 : 0 < q3) :
    (1 - q2) * q1 + (1 / q2 - 1) ^ 2 * ((1 - q3) * q1 * q2 + q1 * q2 * q3) = (1 - q2) * q1 / q2 := by
  field_simp
  ring

/-- For a start in level 1, the unnormalised final population of level 3, divided by the nonzero total population (1 − q1)/q1, equals (1 − q1)(1 − q3)·q2. -/
theorem normalised_population_from_level_one_to_level_three (q1 q2 q3 : ℝ) (hq1 : 0 < q1) (hq2 : 0 < q2) (hq3 : 0 < q3) (hne : (1 - q1) / q1 ≠ 0) :
    (1 / q1 - 1) ^ 2 * (1 - q3) * q1 * q2 / ((1 - q1) / q1) = (1 - q1) * (1 - q3) * q2 := by
  field_simp

/-- For a start in level 1 of three constant levels, the unnormalised final population of level 0, divided by the nonzero total population (1 − q1)/q1, equals (1 − q1)·q2·q3. -/
theorem normalised_population_from_level_one_to_level_zero (q1 q2 q3 : ℝ) (hq1 : 0 < q1) (hq2 : 0 < q2) (hq3 : 0 < q3) (hne : (1 - q1) / q1 ≠ 0) :
    (1 / q1 - 1) ^ 2 * q1 * q2 * q3 / ((1 - q1) / q1) = (1 - q1) * q2 * q3 := by
  field_simp

/-- At the crossing radius gs/Ds, the derivative of the ion-pair curve −gs/Rs with respect to the internuclear distance is Ds²/gs. -/
theorem ion_pair_curve_gradient_at_crossing (Ds gs : ℝ) (hDs : 0 < Ds) (hgs : 0 < gs) :
    deriv (fun Rs ↦ (-gs) / Rs) (gs / Ds) = Ds ^ 2 / gs := by
  have hder : HasDerivAt (fun Rs ↦ (-gs) / Rs) _ (gs / Ds) :=
    (hasDerivAt_const _ (-gs)).fun_div (hasDerivAt_id' _) (by positivity)
  rw [hder.deriv]
  field_simp
  ring

/-- At a crossing of radius Rs, the radial kinetic energy Es + Ds − Es·bs²/Rs² equals (Es + Ds)(1 − bs²/b_max²), where b_max² = Rs²(1 + Ds/Es). -/
theorem radial_kinetic_energy_at_crossing_factorises (Es Ds bs Rs : ℝ) (hEs : 0 < Es) (hDs : 0 < Ds) (hbs : 0 < bs) (hRs : 0 < Rs) :
    Es + Ds - Es * bs ^ 2 / Rs ^ 2 = (Es + Ds) * (1 - bs ^ 2 / (Rs ^ 2 * (1 + Ds / Es))) := by
  field_simp

/-- The expression (1 − q1)·q1·(1 + rr) for the probability of leaving in the outermost crossed neutral level equals the total neutralisation probability 1 − (1 − q1)² − q1²·rr minus q1·(1 − rr). -/
theorem outermost_level_exit_probability_as_difference (q1 rr : ℝ) (hq1 : 0 < q1) (hrr : 0 < rr) :
    1 - (1 - q1) ^ 2 - q1 ^ 2 * rr - q1 * (1 - rr) = (1 - q1) * q1 * (1 + rr) := by
  ring

end LevelCrossingProbabilitiesInTheDemkov
